import Mathlib

/-!
# Weights and frequency-error coefficient of a fourth-order splitting for a trapped condensate

The Gross–Pitaevskii equation for a condensate in a harmonic trap of frequency ω is integrated by splitting it into kinetic and potential flows. A step τ = ωΔt is composed of 2n + 1 symmetric second-order steps: n of weight ps on each side of a central one of weight qs. With sv = (2n)^(1/3), so that sv³ = 2n, the weights are taken as ps = 1/(sv³ − sv) and qs = −1/(sv² − 1). The composition is fourth order if the weights sum to 1 and their cubes sum to 0. The relative frequency error of the cloud's centre-of-mass oscillation is then Cₙτ⁴ + O(τ⁶), where Cₙ = 3(2n·ps⁵ + qs⁵)/640 + n·ps·qs·(ps² − qs²)²/64. These order conditions and this expansion are premises. The theorems are algebraic identities for real sv > 0 with nonzero denominators.
-/

open Real

namespace WeightsAndFrequencyErrorCoefficientOf

/-- The 2n = sv³ outer weights ps and the central weight qs sum to 1. -/
theorem weights_sum_to_one (sv ps qs : ℝ) (hsv : 0 < sv) (hne : sv ^ 3 - sv ≠ 0) (hne1 : sv ^ 2 - 1 ≠ 0)
    (eps : ps = 1 / (sv ^ 3 - sv)) (eqs : qs = (-1) / (sv ^ 2 - 1)) :
    sv ^ 3 * ps + qs = 1 := by
  subst eqs eps
  field_simp
  ring

/-- The cubes of the 2n = sv³ outer weights ps add up to −qs³, so the cubes of all the weights sum to zero. -/
theorem outer_weight_cubes_cancel_central_cube (sv ps qs : ℝ) (hsv : 0 < sv) (hne : sv ^ 3 - sv ≠ 0) (hne1 : sv ^ 2 - 1 ≠ 0)
    (eps : ps = 1 / (sv ^ 3 - sv)) (eqs : qs = (-1) / (sv ^ 2 - 1)) :
    sv ^ 3 * ps ^ 3 = -qs ^ 3 := by
  subst eqs eps
  field_simp

/-- With the chosen weights and n = sv³/2, the expression for the frequency-error coefficient Cₙ equals −1/(80·sv²·(sv² − 1)⁴). -/
theorem frequency_error_coefficient_closed_form (sv ps qs : ℝ) (hsv : 0 < sv) (hne : sv ^ 3 - sv ≠ 0) (hne1 : sv ^ 2 - 1 ≠ 0)
    (hne2 : 80 * sv ^ 2 * (sv ^ 2 - 1) ^ 4 ≠ 0) (eps : ps = 1 / (sv ^ 3 - sv))
    (eqs : qs = (-1) / (sv ^ 2 - 1)) :
    3 * (sv ^ 3 * ps ^ 5 + qs ^ 5) / 640 + sv ^ 3 / 2 * ps * qs * (ps ^ 2 - qs ^ 2) ^ 2 / 64 = (-1) / (80 * sv ^ 2 * (sv ^ 2 - 1) ^ 4) := by
  subst eqs eps
  field_simp
  ring

end WeightsAndFrequencyErrorCoefficientOf
